import Mathlib

/-!
# Sputtering by a linear collision cascade: a correction bound and the slope of the emitted spectrum

Ions striking a solid start linear, isotropic cascades of elastic collisions between target atoms, with cross-section proportional to dT/T for an energy transfer T. Atoms escape over a planar surface barrier of height U.

For cascades of starting energy W, eta = U/W. Their sputter yield is the yield of fully developed cascades (eta → 0) times a factor R. For 0 < eta < 1, the leading term of the cascade's path-length spectrum contributes (1 − eta)² to R, and the remaining terms contribute a positive amount below 2·eta.

The variable x is the kinetic energy of an emitted atom outside the solid. For fully developed cascades, the emitted energy spectrum is proportional to x/(x + U)³. These physical results are taken as given; the theorems prove one algebra step and one calculus step.
-/

open Real

namespace SputteringByALinearCollisionCascade

/-- For eta > 0, the leading contribution (1 − eta)² to the yield factor and the bound 2·eta on the remaining terms add up to 1 + eta². -/
theorem yield_factor_upper_bound_eq_one_add_eta_sq (eta : ℝ) (heta : 0 < eta) :
    (1 - eta) ^ 2 + 2 * eta = 1 + eta ^ 2 := by
  ring

/-- For a barrier U > 0 and an emitted energy x > 0, the derivative of the spectrum shape x/(x + U)³ with respect to x is (U − 2x)/(x + U)⁴. -/
theorem deriv_emitted_energy_spectrum (U x : ℝ) (hU : 0 < U) (hx : 0 < x) :
    deriv (fun x ↦ x / (x + U) ^ 3) x = (U - 2 * x) / (x + U) ^ 4 := by
  have hder : HasDerivAt (fun x ↦ x / (x + U) ^ 3) _ x :=
    (hasDerivAt_id' _).fun_div (((hasDerivAt_id' _).add_const U).fun_pow 3) (by positivity)
  rw [hder.deriv]
  field_simp
  ring

end SputteringByALinearCollisionCascade
